import Mathlib

/-!
# Delay bound of the carry-select adder

A carry-select adder is divided into k blocks. Each block after the first computes its sums for both possible carries-in, and multiplexers select the correct result. The ripple delay per bit is r and the multiplexer delay is m, both constant. Block lengths are treated as real numbers, and k as a positive real number.

For n bits in k blocks, Lk = (n·r − m)/k + m·(k + 1)/2 is a lower bound on the delay, the time at which the last output is valid. In a matched adder, local results and select signal arrive together in every block after the first: the first two blocks have length b, and each later block is m/r bits longer than the one before. Its total number of bits is nk.
-/

open Real

namespace DelayBoundOfTheCarrySelect

/-- For the number of bits of a matched adder with k blocks, the lower bound on the delay equals b·r + (k − 1)·m, the ripple time of the first block plus k − 1 multiplexer delays. -/
theorem delay_bound_eq_matched_delay (b r m k nk : ℝ) (hb : 0 < b) (hr : 0 < r) (hm : 0 < m) (hk : 0 < k)
    (enk : nk = k * b + m / r * (k - 1) * (k - 2) / 2) :
    (nk * r - m) / k + m * (k + 1) / 2 = b * r + (k - 1) * m := by
  subst enk
  field_simp
  ring

/-- Going from k to k + 1 blocks at a fixed number of bits n changes the lower bound on the delay by m/2 − (n·r − m)/(k·(k + 1)). -/
theorem delay_bound_change_of_additional_block (r m n k Lk : ℝ) (hr : 0 < r) (hm : 0 < m) (hn : 0 < n) (hk : 0 < k)
    (eLk : Lk = (n * r - m) / k + m * (k + 1) / 2) :
    (n * r - m) / (k + 1) + m * (k + 1 + 1) / 2 - Lk = m / 2 - (n * r - m) / (k * (k + 1)) := by
  subst eLk
  field_simp
  ring

/-- Increasing the number of bits from n to n + k, with the number of blocks k fixed, raises the lower bound on the delay by exactly one ripple delay r. -/
theorem delay_bound_increase_of_k_additional_bits (r m n k Lk : ℝ) (hr : 0 < r) (hm : 0 < m) (hn : 0 < n) (hk : 0 < k)
    (eLk : Lk = (n * r - m) / k + m * (k + 1) / 2) :
    ((n + k) * r - m) / k + m * (k + 1) / 2 - Lk = r := by
  subst eLk
  field_simp
  ring

end DelayBoundOfTheCarrySelect
